# The doubles iteration for the Hubbard dimer, started at zero, reaches the ground energy when t > 0 and U² ≤ 48t²

A coupled-cluster iteration can settle down and still give the wrong state. For two electrons on two sites with hopping \(t>0\) and repulsion \(U=8\sqrt2\,t\), the doubles iteration started at zero becomes stationary, in exact arithmetic, after two steps at an energy of about \(11.66\,t\). The ground energy is about \(-0.34\,t\). For \(48t^2<U^2\le64t^2\) the iteration has no limit at all. For \(U^2\le 48t^2\), which includes \(0\le U\le 4t\), it converges to the ground state.

```lean
import Mathlib

open Filter Topology Matrix

namespace HubbardDimerCCD

noncomputable section
```

## The dimer and its doubles equation

Take one up and one down electron. Double occupation costs \(U\), and each hop has matrix element \(-t\). The basis order is (1,1), (2,2), (1,2), (2,1), giving the site of the up electron first.

```lean
/-- Hubbard dimer with one up and one down electron; the basis lists the sites of the
(up, down) electrons as (1,1), (2,2), (1,2), (2,1). -/
def dimerH (t U : ℝ) : Matrix (Fin 4) (Fin 4) ℝ :=
  !![U, 0, -t, -t; 0, U, -t, -t; -t, -t, 0, 0; -t, -t, 0, 0]
```

Both electrons in the bonding orbital give \(\tfrac12(1,1,1,1)\); both in the antibonding orbital give \(\tfrac12(1,1,-1,-1)\). The doubles state adds \(x\) times the second to the first. `ccdState` is twice this sum, so the normalised state is `ccdState x` divided by \(2\sqrt{1+x^2}\).

```lean
/-- Unnormalised doubles state: the bonding pair (1,1,1,1) plus `x` times the
antibonding pair (1,1,-1,-1). -/
def ccdState (x : ℝ) : Fin 4 → ℝ := ![1 + x, 1 + x, 1 - x, 1 - x]
```

The two pairs have mean energies \(U/2\mp2t\) and are coupled by \(U/2\). Projecting the Schrödinger equation on the bonding pair gives
\[E(x)=\frac U2-2t+\frac{Ux}2 .\]

```lean
/-- Coupled-cluster energy at doubles amplitude `x`. -/
def ccdEnergy (t U x : ℝ) : ℝ := U / 2 - 2 * t + U * x / 2
```

Projecting on the antibonding pair gives \(\frac U2+(\frac U2+2t)x=E(x)\,x\), that is, \(4tx=-\frac U2(1-x^2)\). Dividing by the orbital gap \(4t\) of the double excitation gives the update
\[x\mapsto-\frac{U}{8t}(1-x^2).\]

```lean
/-- One update of the doubles amplitude, for `t ≠ 0`. -/
def ccdStep (t U x : ℝ) : ℝ := -(U / (8 * t)) * (1 - x ^ 2)
```

The iteration starts from the uncorrelated bonding pair, \(x_0=0\).

```lean
/-- The amplitudes produced by the iteration started at zero, for `t ≠ 0`. -/
def ccdAmp (t U : ℝ) : ℕ → ℝ
  | 0 => 0
  | n + 1 => ccdStep t U (ccdAmp t U n)
```

With \(S=\sqrt{U^2+16t^2}\), the root that belongs to the ground state is \(x_*=-U/(4t+S)\).

```lean
/-- The closed-form amplitude `-U/(4t + √(U² + 16t²))`, for `t > 0`. -/
def groundAmp (t U : ℝ) : ℝ := -U / (4 * t + √(U ^ 2 + 16 * t ^ 2))
```

## Fixed points are eigenstates

In components numbered from 0, as in Lean, \(H\) sends \(v\) to \(Uv_0-t(v_2+v_3)\), \(Uv_1-t(v_2+v_3)\), and \(-t(v_0+v_1)\) in each of the last two components.

```lean
/-- The action of the dimer Hamiltonian on a two-electron state, in components. -/
theorem dimerH_mulVec (t U : ℝ) (v : Fin 4 → ℝ) :
    dimerH t U *ᵥ v = ![U * v 0 - t * (v 2 + v 3), U * v 1 - t * (v 2 + v 3),
      -t * (v 0 + v 1), -t * (v 0 + v 1)] := by
  ext i
  fin_cases i <;> simp [dimerH, Matrix.mulVec, dotProduct, Fin.sum_univ_four] <;> ring
```

Put \(r=U+8tx-Ux^2\), which vanishes exactly at a fixed point. Inserting the doubles state into \(Hv-E(x)v\) leaves \((r/2,\,r/2,\,-r/2,\,-r/2)\). A fixed point therefore solves the full Schrödinger equation, and conversely. The `linear_combination` calls check these identities.

```lean
/-- For `t ≠ 0`, an amplitude is a fixed point of the update exactly when its doubles state
solves the Schrödinger equation with the coupled-cluster energy. -/
theorem fixed_iff_eigenstate {t : ℝ} (ht : t ≠ 0) (U x : ℝ) :
    ccdStep t U x = x ↔ dimerH t U *ᵥ ccdState x = ccdEnergy t U x • ccdState x := by
  have hk : U / (8 * t) * (8 * t) = U := div_mul_cancel₀ _ (by simpa using ht)
  rw [dimerH_mulVec]
  constructor
  · intro h
    have hr : U + 8 * t * x - U * x ^ 2 = 0 := by
      unfold ccdStep at h
      linear_combination (-(8 * t)) * h - (1 - x ^ 2) * hk
    have h1 : U * (1 + x) - t * ((1 - x) + (1 - x)) = ccdEnergy t U x * (1 + x) := by
      unfold ccdEnergy
      linear_combination hr / 2
    have h3 : -t * ((1 + x) + (1 + x)) = ccdEnergy t U x * (1 - x) := by
      unfold ccdEnergy
      linear_combination -hr / 2
    ext i
    fin_cases i
    exacts [h1, h1, h3, h3]
  · intro h
    have h1 : U * (1 + x) - t * ((1 - x) + (1 - x)) = ccdEnergy t U x * (1 + x) :=
      congrFun h 0
    unfold ccdEnergy at h1
    have h8 : 8 * t ≠ 0 := by simpa using ht
    apply mul_right_cancel₀ h8
    unfold ccdStep
    linear_combination (-(1 - x ^ 2)) * hk - 2 * h1
```

For \(x_*\), the relation \(U^2=(S-4t)(S+4t)\) gives \(Ux_*=4t-S\). Then \(r=U+(4t+S)x_*=0\) and \(E(x_*)=(U-S)/2\).

```lean
/-- For `t > 0` the closed-form amplitude is a fixed point of the update, and its energy is
`(U - √(U² + 16t²))/2`. -/
theorem groundAmp_spec {t : ℝ} (ht : 0 < t) (U : ℝ) :
    ccdStep t U (groundAmp t U) = groundAmp t U ∧
      ccdEnergy t U (groundAmp t U) = (U - √(U ^ 2 + 16 * t ^ 2)) / 2 := by
  have hS : √(U ^ 2 + 16 * t ^ 2) ^ 2 = U ^ 2 + 16 * t ^ 2 := Real.sq_sqrt (by positivity)
  have hD : 4 * t + √(U ^ 2 + 16 * t ^ 2) ≠ 0 := by positivity
  have hx : groundAmp t U * (4 * t + √(U ^ 2 + 16 * t ^ 2)) = -U := div_mul_cancel₀ _ hD
  have hk : U / (8 * t) * (8 * t) = U := div_mul_cancel₀ _ (by positivity)
  generalize groundAmp t U = x at *
  generalize √(U ^ 2 + 16 * t ^ 2) = S at *
  have hUx : U * x = 4 * t - S := by
    apply mul_right_cancel₀ hD
    linear_combination U * hx + hS
  constructor
  · have h8 : 8 * t ≠ 0 := by positivity
    apply mul_right_cancel₀ h8
    unfold ccdStep
    linear_combination (-(1 - x ^ 2)) * hk + x * hUx - hx
  · unfold ccdEnergy
    linear_combination hUx / 2
```

This is the least eigenvalue. Suppose \(Hv=Ev\) with \(E<(U-S)/2\). Since \(S\ge|U|\), \(E\) lies below both 0 and \(U\). Subtracting components gives \(v_1=v_0\) and \(v_3=v_2\), and eliminating \(v_2\) leaves
\[(E^2-UE-4t^2)\,v_0=0 .\]
The bracket equals \(\left(\frac{U-S}2-E\right)\left(\frac{U+S}2-E\right)>0\), so \(v=0\). `IsLeast` states both that \((U-S)/2\) is an eigenvalue and that none is lower.

```lean
/-- For `t > 0` the least eigenvalue of the dimer Hamiltonian is `(U - √(U² + 16t²))/2`. -/
theorem ground_energy {t : ℝ} (ht : 0 < t) (U : ℝ) :
    IsLeast {E : ℝ | ∃ v : Fin 4 → ℝ, v ≠ 0 ∧ dimerH t U *ᵥ v = E • v}
      ((U - √(U ^ 2 + 16 * t ^ 2)) / 2) := by
  obtain ⟨hf, he⟩ := groundAmp_spec ht U
  constructor
  · refine ⟨ccdState (groundAmp t U), fun h => ?_, ?_⟩
    · have h0 : 1 + groundAmp t U = 0 := congrFun h 0
      have h2 : 1 - groundAmp t U = 0 := congrFun h 2
      linarith
    · rw [← he]
      exact (fixed_iff_eigenstate ht.ne' U _).mp hf
  · rintro E ⟨v, hv, h⟩
    by_contra hlt
    have hE := not_le.mp hlt
    have hS : √(U ^ 2 + 16 * t ^ 2) ^ 2 = U ^ 2 + 16 * t ^ 2 := Real.sq_sqrt (by positivity)
    have hA : |U| ≤ √(U ^ 2 + 16 * t ^ 2) := Real.abs_le_sqrt (by nlinarith)
    obtain ⟨hA1, hA2⟩ := abs_le.mp hA
    generalize √(U ^ 2 + 16 * t ^ 2) = S at *
    rw [dimerH_mulVec] at h
    have h0 : U * v 0 - t * (v 2 + v 3) = E * v 0 := congrFun h 0
    have h1 : U * v 1 - t * (v 2 + v 3) = E * v 1 := congrFun h 1
    have h2 : -t * (v 0 + v 1) = E * v 2 := congrFun h 2
    have h3 : -t * (v 0 + v 1) = E * v 3 := congrFun h 3
    have hE0 : E ≠ 0 := by intro h; linarith
    have hEU : U - E ≠ 0 := by intro h; linarith
    -- below both 0 and U, an eigenvector is symmetric under exchange of the sites
    have e1 : v 1 = v 0 := mul_left_cancel₀ hEU (by linear_combination h1 - h0)
    have e3 : v 3 = v 2 := mul_left_cancel₀ hE0 (by linear_combination h2 - h3)
    rw [e1] at h2
    rw [e3] at h0
    have hpos : 0 < E ^ 2 - U * E - 4 * t ^ 2 := by
      have hq : 0 < ((U - S) / 2 - E) * ((U + S) / 2 - E) :=
        mul_pos (by linarith) (by linarith)
      nlinarith
    have v0 : v 0 = 0 := mul_left_cancel₀ hpos.ne' (by linear_combination -E * h0 + 2 * t * h2)
    have v2 : v 2 = 0 := mul_left_cancel₀ hE0 (by rw [← h2, v0]; ring)
    apply hv
    ext i
    fin_cases i
    exacts [v0, e1.trans v0, v2, e3.trans v2]
```

## Even iterates climb to the root

Let \(z=-Ux/(8t)\), and let \(p\) be its value at \(x_*\). The iteration becomes \(z_{n+1}=p+p^2-z_n^2\) with \(z_0=0\).

Assume \(0\le p\le\frac12\). If \(e=z_{2n}\) lies in \([0,p]\), then \(w=p+p^2-e^2\) satisfies \(p\le w\le p+p^2<1\). Hence the next even iterate \(F(e)=p+p^2-w^2\) is again in \([0,p]\). Moreover,
\[F(e)-e=(p-e)(1+e+p)\left[(1-2p)(e+p)+(1-e-p)^2\right]\ge0 .\]
The even iterates increase and are bounded, so they have a limit \(L\le p\) with \(F(L)=L\). Either \(L=p\), or the bracket vanishes; then \(L+p=1\), which with \(L\le p\le\frac12\) again gives \(L=p\). The odd iterates tend to \(p+p^2-p^2=p\).

```lean
/-- The map `z ↦ p + p² - z²` started at zero converges to `p` when `0 ≤ p ≤ 1/2`. -/
theorem scaled_tendsto {p : ℝ} (hp : 0 ≤ p) (hp2 : p ≤ 1 / 2) {z : ℕ → ℝ} (h0 : z 0 = 0)
    (hs : ∀ n, z (n + 1) = p + p ^ 2 - z n ^ 2) : Tendsto z atTop (𝓝 p) := by
  have hE : ∀ n, z (2 * (n + 1)) = p + p ^ 2 - (p + p ^ 2 - z (2 * n) ^ 2) ^ 2 := by
    intro n
    rw [show 2 * (n + 1) = 2 * n + 1 + 1 by ring, hs, hs]
  have hb : ∀ n, 0 ≤ z (2 * n) ∧ z (2 * n) ≤ p := by
    intro n
    induction n with
    | zero => simp [h0, hp]
    | succ n ih =>
      have h3 := pow_le_pow_left₀ ih.1 ih.2 2
      have h4 := sq_nonneg (z (2 * n))
      rw [hE]
      generalize z (2 * n) ^ 2 = y at *
      have h5 := pow_le_pow_left₀ hp (show p ≤ p + p ^ 2 - y by linarith) 2
      have h6 : 0 ≤ (p + p ^ 2 - y) * (1 - (p + p ^ 2 - y)) :=
        mul_nonneg (by linarith) (by nlinarith)
      constructor <;> nlinarith
  -- the two-step map moves every even iterate towards p
  have hfac : ∀ e : ℝ, p + p ^ 2 - (p + p ^ 2 - e ^ 2) ^ 2 - e = (p - e) *
      ((1 - 2 * p) * ((e + p) * (1 + (e + p))) + (1 - (e + p)) ^ 2 * (1 + (e + p))) := by
    intro e
    ring
  have hA : ∀ e : ℝ, 0 ≤ e → 0 ≤ (1 - 2 * p) * ((e + p) * (1 + (e + p))) :=
    fun e he => mul_nonneg (by linarith) (by positivity)
  have hB : ∀ e : ℝ, 0 ≤ e → 0 ≤ (1 - (e + p)) ^ 2 * (1 + (e + p)) :=
    fun e he => mul_nonneg (sq_nonneg _) (by positivity)
  have hm : Monotone (fun n => z (2 * n)) := by
    apply monotone_nat_of_le_succ
    intro n
    have h := mul_nonneg (sub_nonneg.mpr (hb n).2)
      (add_nonneg (hA _ (hb n).1) (hB _ (hb n).1))
    rw [← hfac, ← hE] at h
    exact sub_nonneg.mp h
  obtain ⟨L, hL⟩ : ∃ L, Tendsto (fun n => z (2 * n)) atTop (𝓝 L) :=
    ⟨_, tendsto_atTop_ciSup hm ⟨p, by rintro _ ⟨n, rfl⟩; exact (hb n).2⟩⟩
  have hL0 : 0 ≤ L := ge_of_tendsto' hL fun n => (hb n).1
  have hLp : L ≤ p := le_of_tendsto' hL fun n => (hb n).2
  have hfix : L = p + p ^ 2 - (p + p ^ 2 - L ^ 2) ^ 2 :=
    tendsto_nhds_unique (hL.comp (tendsto_add_atTop_nat 1))
      (((((hL.pow 2).const_sub (p + p ^ 2)).pow 2).const_sub (p + p ^ 2)).congr
        fun n => (hE n).symm)
  have hLe : L = p := by
    have h := hfac L
    rw [← hfix, sub_self] at h
    rcases mul_eq_zero.mp h.symm with h | h
    · linarith
    · have h1 : (1 - (L + p)) ^ 2 * (1 + (L + p)) = 0 := by linarith [hA L hL0, hB L hL0]
      have h2 := (mul_eq_zero.mp h1).resolve_right (by positivity)
      have h3 : 1 - (L + p) = 0 := pow_eq_zero_iff (two_ne_zero) |>.mp h2
      linarith
  rw [hLe] at hL
  have hO : Tendsto (fun n => z (2 * n + 1)) atTop (𝓝 p) := by
    have h := ((hL.pow 2).const_sub (p + p ^ 2)).congr fun n => (hs (2 * n)).symm
    rwa [add_sub_cancel_right] at h
  rw [Metric.tendsto_atTop] at hL hO ⊢
  intro ε hε
  obtain ⟨M, hM⟩ := hL ε hε
  obtain ⟨N, hN⟩ := hO ε hε
  refine ⟨2 * (M + N), fun n hn => ?_⟩
  obtain ⟨k, rfl | rfl⟩ := Nat.even_or_odd' n
  · exact hM k (by omega)
  · exact hN k (by omega)
```

The scaling is justified by multiplying the update by \(-U/(8t)\), which gives \(z_{n+1}=(U/8t)^2-z_n^2\). The fixed-point equation gives \(p+p^2=(U/8t)^2\), and \(p=U^2/[8t(4t+S)]\ge0\).

```lean
/-- For `t > 0` the scaled amplitudes `z = -Ux/(8t)` follow `z ↦ p + p² - z²`, where `p ≥ 0`
is the scaled closed-form amplitude and `p + p² = (U/(8t))²`. -/
theorem scaled_step {t : ℝ} (ht : 0 < t) (U : ℝ) :
    ∃ p, p = -(U / (8 * t)) * groundAmp t U ∧ 0 ≤ p ∧ p + p ^ 2 = (U / (8 * t)) ^ 2 ∧
      ∀ n, -(U / (8 * t)) * ccdAmp t U (n + 1) =
        p + p ^ 2 - (-(U / (8 * t)) * ccdAmp t U n) ^ 2 := by
  have hf := (groundAmp_spec ht U).1
  have hp : -(U / (8 * t)) * groundAmp t U + (-(U / (8 * t)) * groundAmp t U) ^ 2
      = (U / (8 * t)) ^ 2 := by
    unfold ccdStep at hf
    linear_combination (U / (8 * t)) * hf
  refine ⟨_, rfl, ?_, hp, fun n => ?_⟩
  · have h : -(U / (8 * t)) * groundAmp t U =
        U ^ 2 * ((8 * t)⁻¹ * (4 * t + √(U ^ 2 + 16 * t ^ 2))⁻¹) := by
      unfold groundAmp
      ring
    rw [h]
    positivity
  · rw [hp]
    simp only [ccdAmp, ccdStep]
    ring
```

Now \(p\le\frac12\) means \((U/8t)^2\le\frac34\), or \(U^2\le48t^2\). Dividing by \(-U/(8t)\) recovers \(x_n\to x_*\); the case \(U=0\), where every iterate is zero, is treated separately. The energies follow because \(E(x)\) is continuous. The two `Tendsto` statements express these limits, for either sign of \(U\).

```lean
/-- For `t > 0` and `U² ≤ 48t²` the doubles iteration converges to the closed-form amplitude,
and its energies converge to the exact ground energy `(U - √(U² + 16t²))/2`. -/
theorem ccd_converges {t U : ℝ} (ht : 0 < t) (hU : U ^ 2 ≤ 48 * t ^ 2) :
    Tendsto (ccdAmp t U) atTop (𝓝 (groundAmp t U)) ∧
      Tendsto (fun n => ccdEnergy t U (ccdAmp t U n)) atTop
        (𝓝 ((U - √(U ^ 2 + 16 * t ^ 2)) / 2)) := by
  have hx : Tendsto (ccdAmp t U) atTop (𝓝 (groundAmp t U)) := by
    by_cases h0 : U = 0
    · subst h0
      have h : ccdAmp t 0 = fun _ => 0 := by
        ext n
        cases n <;> simp [ccdAmp, ccdStep]
      simp [h, groundAmp]
    · obtain ⟨p, hpe, hp, hpk, hs⟩ := scaled_step ht U
      have hk : (U / (8 * t)) ^ 2 ≤ 3 / 4 := by
        rw [div_pow, div_le_iff₀ (by positivity)]
        nlinarith
      have hz := scaled_tendsto hp (by nlinarith)
        (z := fun n => -(U / (8 * t)) * ccdAmp t U n) (by simp [ccdAmp]) hs
      have hne : -(U / (8 * t)) ≠ 0 := neg_ne_zero.mpr (div_ne_zero h0 (by positivity))
      have h := hz.div_const (-(U / (8 * t)))
      rw [hpe, mul_div_cancel_left₀ _ hne] at h
      exact h.congr fun n => mul_div_cancel_left₀ _ hne
  refine ⟨hx, ?_⟩
  rw [← (groundAmp_spec ht U).2]
  exact ((hx.const_mul U).div_const 2).const_add (U / 2 - 2 * t)
```

For electronic-structure practice this is a worked case of the plain doubles iteration, without damping or extrapolation, for two electrons on two sites. Carrying it over to a real two-centre bond assumes that the bond is described by this Hamiltonian with a single \(t\) and \(U\).

## Stronger repulsion

For \(48t^2<U^2\le64t^2\) we have \(p>\frac12\) and \(p+p^2\le1\), which keeps every \(z_n\) in \([0,1]\). A limit \(l\) would satisfy \((l-p)(l+p+1)=0\), so \(l=p\). But
\[z_{n+1}-p=-(z_n+p)(z_n-p).\]
The error starts nonzero and never vanishes, since \(z_n+p>0\). Since \(p>\frac12\), convergence to \(p\) would keep \(z_n>1-p\) from some step on. The factor \(z_n+p\) would then exceed 1 at every later step, so the error could not shrink to zero, a contradiction.

```lean
/-- For `t > 0` and `48t² < U² ≤ 64t²` the doubles iteration has no limit. -/
theorem ccd_no_limit {t U : ℝ} (ht : 0 < t) (hU : 48 * t ^ 2 < U ^ 2)
    (hU' : U ^ 2 ≤ 64 * t ^ 2) (L : ℝ) : ¬ Tendsto (ccdAmp t U) atTop (𝓝 L) := by
  intro hx
  obtain ⟨p, -, hp0, hpk, hs⟩ := scaled_step ht U
  have hk : 3 / 4 < (U / (8 * t)) ^ 2 := by
    rw [div_pow, lt_div_iff₀ (by positivity)]
    nlinarith
  have hk' : (U / (8 * t)) ^ 2 ≤ 1 := by
    rw [div_pow, div_le_iff₀ (by positivity)]
    nlinarith
  have hp : 1 / 2 < p := by nlinarith
  have hL := hx.const_mul (-(U / (8 * t)))
  have h0 : -(U / (8 * t)) * ccdAmp t U 0 = 0 := by simp [ccdAmp]
  generalize -(U / (8 * t)) * L = l at hL
  obtain ⟨z, hz⟩ : ∃ z : ℕ → ℝ, z = fun n => -(U / (8 * t)) * ccdAmp t U n := ⟨_, rfl⟩
  rw [← hz] at hL
  replace h0 : z 0 = 0 := by rw [hz]; exact h0
  replace hs : ∀ n, z (n + 1) = p + p ^ 2 - z n ^ 2 := by rw [hz]; exact hs
  have hb : ∀ n, 0 ≤ z n ∧ z n ≤ 1 := by
    intro n
    induction n with
    | zero => simp [h0]
    | succ n ih =>
      cases n with
      | zero => rw [hs, h0]; constructor <;> nlinarith
      | succ m =>
        have h1 : z (m + 1) ≤ p + p ^ 2 := by rw [hs]; linarith [sq_nonneg (z m)]
        rw [hs (m + 1)]
        constructor <;> nlinarith [mul_nonneg ih.1 (sub_nonneg.mpr ih.2)]
  have hl0 : 0 ≤ l := ge_of_tendsto' hL fun n => (hb n).1
  have hfix : l = p + p ^ 2 - l ^ 2 :=
    tendsto_nhds_unique (hL.comp (tendsto_add_atTop_nat 1))
      (((hL.pow 2).const_sub (p + p ^ 2)).congr fun n => (hs n).symm)
  have hlp : l = p := by
    have h : (l - p) * (l + p + 1) = 0 := by linear_combination hfix
    exact sub_eq_zero.mp ((mul_eq_zero.mp h).resolve_right (by positivity))
  rw [hlp] at hL
  -- the fixed point is never hit exactly
  have hne : ∀ n, z n ≠ p := by
    intro n
    induction n with
    | zero => rw [h0]; intro h; linarith
    | succ n ih =>
      intro h
      rw [hs] at h
      have h' : (z n - p) * (z n + p) = 0 := by linear_combination -h
      have hq : z n + p ≠ 0 := by have := (hb n).1; intro h; linarith
      exact ih (sub_eq_zero.mp ((mul_eq_zero.mp h').resolve_right hq))
  -- close to the fixed point the error no longer shrinks
  obtain ⟨N, hN⟩ := eventually_atTop.mp
    (hL.eventually (lt_mem_nhds (show 1 - p < p by linarith)))
  have hgrow : ∀ m, |z N - p| ≤ |z (N + m) - p| := by
    intro m
    induction m with
    | zero => simp
    | succ m ih =>
      have h1 := hN (N + m) (by omega)
      have h2 : z (N + (m + 1)) - p = (z (N + m) - p) * (-(z (N + m) + p)) := by
        rw [← add_assoc, hs]
        ring
      rw [h2, abs_mul, abs_neg, abs_of_pos (show 0 < z (N + m) + p by linarith)]
      nlinarith [abs_nonneg (z (N + m) - p)]
  obtain ⟨M, hM⟩ := Metric.tendsto_atTop.mp hL _ (abs_pos.mpr (sub_ne_zero.mpr (hne N)))
  have h := hM (N + M) (by omega)
  rw [Real.dist_eq] at h
  exact absurd (hgrow M) (not_le_of_gt h)
```

At \(U=8\sqrt2\,t\) the amplitudes are \(0,-\sqrt2,\sqrt2,\sqrt2,\dots\) and \(S=12t\). From the second step on, the energy is \((6+4\sqrt2)t=(U+S)/2\), an exact eigenvalue but not the lowest. The update has slope \(2\cdot\sqrt2\cdot\sqrt2=4\) at this fixed point, so a small error in the amplitude grows about fourfold per step; the iteration stays there because it lands on the point exactly.

```lean
/-- For `t > 0` and `U = 8√2 t` the iteration gives, from the second step on, the energy
`(U + √(U² + 16t²))/2`. -/
theorem ccd_wrong_root {t U : ℝ} (ht : 0 < t) (hU : U = 8 * √2 * t) (n : ℕ) :
    ccdEnergy t U (ccdAmp t U (n + 2)) = (U + √(U ^ 2 + 16 * t ^ 2)) / 2 := by
  have h2 : √2 ^ 2 = (2 : ℝ) := Real.sq_sqrt (by norm_num)
  have hk : U / (8 * t) = √2 := by
    rw [div_eq_iff (by positivity), hU]
    ring
  have hx : ccdAmp t U (n + 2) = √2 := by
    induction n with
    | zero =>
      simp only [ccdAmp, ccdStep, hk]
      linear_combination √2 * h2
    | succ n ih =>
      change ccdStep t U (ccdAmp t U (n + 2)) = √2
      rw [ih, ccdStep, hk]
      linear_combination √2 * h2
  have hS : √(U ^ 2 + 16 * t ^ 2) = 12 * t := by
    rw [show U ^ 2 + 16 * t ^ 2 = (12 * t) ^ 2 by
      rw [hU]; linear_combination 64 * t ^ 2 * h2]
    exact Real.sqrt_sq (by positivity)
  rw [hx, hS, ccdEnergy, hU]
  linear_combination 4 * t * h2

end

end HubbardDimerCCD
```

```lean
#print axioms HubbardDimerCCD.ground_energy
#print axioms HubbardDimerCCD.ccd_converges
#print axioms HubbardDimerCCD.ccd_no_limit
#print axioms HubbardDimerCCD.ccd_wrong_root
```

```
'HubbardDimerCCD.ground_energy' depends on axioms: [propext, Classical.choice, Quot.sound]
'HubbardDimerCCD.ccd_converges' depends on axioms: [propext, Classical.choice, Quot.sound]
'HubbardDimerCCD.ccd_no_limit' depends on axioms: [propext, Classical.choice, Quot.sound]
'HubbardDimerCCD.ccd_wrong_root' depends on axioms: [propext, Classical.choice, Quot.sound]
```
